import Mathlib

/-!
# Gain of a self-biased CMOS inverter: channel-length modulation and error sensitivities

A CMOS inverter with supply voltage vd rests at its switching point V_M, where input equals output. Its saturated transistors carry currents Iₙ = kn·(x−tn)²·(1+lamn·y)/2 and Iₚ = kp·(vd−x−tp)²·(1+lamp·(vd−y))/2, with input voltage x, output voltage y, threshold magnitudes tn, tp, current factors kn, kp and channel-length modulation coefficients lamn, lamp.

After the first four theorems, x is V_M and y is U = vd−V_M, unless a comment says otherwise. The overdrives are a = V_M−tn and b = U−tp. The output conductances per unit current are w = ℓₙ = lamn/(1+lamn·V_M) and ℓₚ = lamp/(1+lamp·U). The unloaded small-signal gain magnitude gg fixes their sum, el = L = 2(1/a+1/b)/gg. For U > V_M and LU < 1, the sum Λ = lamn+lamp has lower bound L/(1−L·V_M·U/vd) and upper bound L/(1−LU). The theorems give calculus and algebra steps for inferring Λ and propagating measurement errors.
-/

open Real

namespace GainOfASelfBiasedCmos

/-- At fixed output voltage, the derivative of the n-channel current with respect to the input voltage x, divided by that current, is 2/(x − tn), two over the overdrive. -/
theorem nmos_transconductance_per_current (x y tn lamn kn : ℝ) (hx : 0 < x) (hy : 0 < y) (htn : 0 < tn) (hlamn : 0 < lamn)
    (hkn : 0 < kn) (hne : kn * (x - tn) ^ 2 * (1 + lamn * y) / 2 ≠ 0) (hne1 : x - tn ≠ 0) :
    deriv (fun x ↦ kn * (x - tn) ^ 2 * (1 + lamn * y) / 2) x / (kn * (x - tn) ^ 2 * (1 + lamn * y) / 2) = 2 / (x - tn) := by
  have hder : HasDerivAt (fun x ↦ kn * (x - tn) ^ 2 * (1 + lamn * y) / 2) _ x :=
    (((((hasDerivAt_id' _).sub_const tn).fun_pow 2).const_mul kn).mul_const (1 + lamn * y)).div_const 2
  rw [hder.deriv]
  field_simp
  ring

/-- At fixed output voltage, the derivative of the p-channel current with respect to the input voltage x, divided by that current, is −2/(vd − x − tp), minus two over the overdrive. -/
theorem pmos_current_log_deriv_input (x y vd tp lamp kp : ℝ) (hx : 0 < x) (hy : 0 < y) (hvd : 0 < vd) (htp : 0 < tp)
    (hlamp : 0 < lamp) (hkp : 0 < kp)
    (hne : kp * (vd - x - tp) ^ 2 * (1 + lamp * (vd - y)) / 2 ≠ 0) (hne1 : vd - x - tp ≠ 0) :
    deriv (fun x ↦ kp * (vd - x - tp) ^ 2 * (1 + lamp * (vd - y)) / 2) x / (kp * (vd - x - tp) ^ 2 * (1 + lamp * (vd - y)) / 2) = (-2) / (vd - x - tp) := by
  have hder : HasDerivAt (fun x ↦ kp * (vd - x - tp) ^ 2 * (1 + lamp * (vd - y)) / 2) _ x :=
    ((((((hasDerivAt_id' _).const_sub vd).sub_const tp).fun_pow 2).const_mul kp).mul_const (1 + lamp * (vd - y))).div_const 2
  rw [hder.deriv]
  grind

/-- At fixed input voltage, the derivative of the n-channel current with respect to the output voltage y, divided by that current, is lamn/(1 + lamn·y). -/
theorem nmos_output_conductance_per_current (x y tn lamn kn : ℝ) (hx : 0 < x) (hy : 0 < y) (htn : 0 < tn) (hlamn : 0 < lamn)
    (hkn : 0 < kn) (hne : kn * (x - tn) ^ 2 * (1 + lamn * y) / 2 ≠ 0) :
    deriv (fun y ↦ kn * (x - tn) ^ 2 * (1 + lamn * y) / 2) y / (kn * (x - tn) ^ 2 * (1 + lamn * y) / 2) = lamn / (1 + lamn * y) := by
  have hder : HasDerivAt (fun y ↦ kn * (x - tn) ^ 2 * (1 + lamn * y) / 2) _ y :=
    ((((hasDerivAt_id' _).const_mul lamn).const_add 1).const_mul (kn * (x - tn) ^ 2)).div_const 2
  rw [hder.deriv]
  grind

/-- At fixed input voltage, the derivative of the p-channel current with respect to the output voltage y, divided by that current, is −lamp/(1 + lamp·(vd − y)). -/
theorem pmos_current_log_deriv_output (x y vd tp lamp kp : ℝ) (hx : 0 < x) (hy : 0 < y) (hvd : 0 < vd) (htp : 0 < tp)
    (hlamp : 0 < lamp) (hkp : 0 < kp)
    (hne : kp * (vd - x - tp) ^ 2 * (1 + lamp * (vd - y)) / 2 ≠ 0)
    (hne1 : 1 + lamp * (vd - y) ≠ 0) :
    deriv (fun y ↦ kp * (vd - x - tp) ^ 2 * (1 + lamp * (vd - y)) / 2) y / (kp * (vd - x - tp) ^ 2 * (1 + lamp * (vd - y)) / 2) = (-lamp) / (1 + lamp * (vd - y)) := by
  have hder : HasDerivAt (fun y ↦ kp * (vd - x - tp) ^ 2 * (1 + lamp * (vd - y)) / 2) _ y :=
    (((((hasDerivAt_id' _).const_sub vd).const_mul lamp).const_add 1).const_mul (kp * (vd - x - tp) ^ 2)).div_const 2
  rw [hder.deriv]
  grind

/-- With ℓₙ = lamn/(1 + lamn·V_M), the n-channel modulation coefficient is recovered as lamn = ℓₙ/(1 − ℓₙ·V_M). -/
theorem nmos_modulation_from_conductance_per_current (x lamn : ℝ) (hx : 0 < x) (hlamn : 0 < lamn) (hne : 1 - lamn / (1 + lamn * x) * x ≠ 0) :
    lamn / (1 + lamn * x) / (1 - lamn / (1 + lamn * x) * x) = lamn := by
  field_simp
  ring

/-- At fixed L and supply, the lower bound B = L/(1 − L·V_M·U/vd), with U = vd − V_M, has derivative ((U − V_M)/vd)·B² with respect to V_M. -/
theorem lower_bound_deriv_switching_point (x vd el : ℝ) (hx : 0 < x) (hvd : 0 < vd) (hel : 0 < el)
    (hne : 1 - el * x * (vd - x) / vd ≠ 0) :
    deriv (fun x ↦ el / (1 - el * x * (vd - x) / vd)) x = (vd - x - x) / vd * (el / (1 - el * x * (vd - x) / vd)) ^ 2 := by
  have hder : HasDerivAt (fun x ↦ el / (1 - el * x * (vd - x) / vd)) _ x :=
    (hasDerivAt_const _ el).fun_div (((((hasDerivAt_id' _).const_mul el).fun_mul ((hasDerivAt_id' _).const_sub vd)).div_const vd).const_sub 1) hne
  rw [hder.deriv]
  field_simp
  ring

/-- At fixed L and supply, the upper bound B = L/(1 − L·U), with U = vd − V_M, has derivative −B² with respect to V_M. -/
theorem upper_bound_deriv_switching_point (x vd el : ℝ) (hx : 0 < x) (hvd : 0 < vd) (hel : 0 < el) (hne : 1 - el * (vd - x) ≠ 0) :
    deriv (fun x ↦ el / (1 - el * (vd - x))) x = -(el / (1 - el * (vd - x))) ^ 2 := by
  have hder : HasDerivAt (fun x ↦ el / (1 - el * (vd - x))) _ x :=
    (hasDerivAt_const _ el).fun_div ((((hasDerivAt_id' _).const_sub vd).const_mul el).const_sub 1) hne
  rw [hder.deriv]
  field_simp
  ring

end GainOfASelfBiasedCmos
